import Mathlib

/-!
# Common undercooling of rods and matrix in a eutectic

Two solid phases, parallel rods (phase 1) and the matrix around them (phase 2), grow steadily from a liquid of eutectic composition. The front is in local equilibrium, and its diffusion field is that of a flat front. Composition is the atomic fraction of the element in which the rods are rich. At the front, the mean liquid composition minus the eutectic composition is bb − P over the rods and bb + P·ff/(1 − ff) over the matrix. Here ff is the area fraction of the rods, bb the laterally uniform part of the deviation, and P the amount by which the mean over the rods lies below that part. m1 and m2 are the positive magnitudes of the liquidus slopes, G1 and G2 the Gibbs–Thomson coefficients times the mean curvatures of the two phases. The undercooling, counted from the eutectic temperature, has the value both.
-/

open Real

namespace CommonUndercoolingOfRodsAndMatrix

/-- For the given uniform composition deviation bb, the mean equilibrium relation over the rods gives the undercooling both. -/
theorem rod_undercooling_eq_common_value (P m1 m2 G1 G2 ff bb both : ℝ) (hP : 0 < P) (hm1 : 0 < m1) (hm2 : 0 < m2) (hG1 : 0 < G1)
    (hG2 : 0 < G2) (hff : 0 < ff) (hne : 1 - ff ≠ 0)
    (ebb : bb = (m1 * P - m2 * P * ff / (1 - ff) + G1 - G2) / (m1 + m2))
    (eboth : both = m1 * m2 / (m1 + m2) * (P / (1 - ff) + G1 / m1 + G2 / m2)) :
    (-m1) * (bb - P) + G1 = both := by
  subst eboth ebb
  field_simp
  ring

/-- For the same deviation bb, the mean equilibrium relation over the matrix gives the same undercooling both. -/
theorem matrix_undercooling_eq_common_value (P m1 m2 G1 G2 ff bb both : ℝ) (hP : 0 < P) (hm1 : 0 < m1) (hm2 : 0 < m2) (hG1 : 0 < G1)
    (hG2 : 0 < G2) (hff : 0 < ff) (hne : 1 - ff ≠ 0)
    (ebb : bb = (m1 * P - m2 * P * ff / (1 - ff) + G1 - G2) / (m1 + m2))
    (eboth : both = m1 * m2 / (m1 + m2) * (P / (1 - ff) + G1 / m1 + G2 / m2)) :
    m2 * (bb + P * ff / (1 - ff)) + G2 = both := by
  subst eboth ebb
  field_simp
  ring

end CommonUndercoolingOfRodsAndMatrix
